import Mathlib

/-!
# Occupation, current and shot noise of a single trap in two-step tunnelling

Stress-induced leakage current crosses an insulating film through traps holding at most one electron. An empty trap captures from the cathode at constant rate a; a filled one emits to the anode at constant rate b; there is no back-flow. Capture drives charge wq through the circuit, emission (1−w)q, with q the elementary charge; gw = w(1−w).

gam = a+b is the relaxation rate, pbar = a/gam the stationary occupation probability, pt the occupation probability at time t, and p0 an initial or given occupation probability. rr = ab/gam is the mean passage rate, so one trap's mean current is i = q·rr. fom is that current's one-sided noise spectral density at angular frequency om, divided by 2qi; ff is the Fano factor, the zero-frequency limit of fom. The expressions for pt, fom and ff enter as hypotheses.
-/

open Real

namespace OccupationCurrentAndShotNoiseOf

/-- The occupation probability pt = pbar + (p0 − pbar)·exp(−gam·t) satisfies the rate equation: its time derivative is the capture term a(1 − pt) minus the emission term b·pt. -/
theorem exponential_relaxation_solves_rate_equation (a b t p0 gam pbar pt : ℝ) (ha : 0 < a) (hb : 0 < b) (ht : 0 < t) (hp0 : 0 < p0)
    (egam : gam = a + b) (epbar : pbar = a / gam)
    (ept : pt = pbar + (p0 - pbar) * exp ((-gam) * t)) :
    deriv (fun t ↦ a / (a + b) + (p0 - a / (a + b)) * exp ((-(a + b)) * t)) t = a * (1 - pt) - b * pt := by
  subst ept epbar egam
  have hder : HasDerivAt (fun t ↦ a / (a + b) + (p0 - a / (a + b)) * exp ((-(a + b)) * t)) _ t :=
    (((hasDerivAt_id' _).const_mul (-(a + b))).exp.const_mul (p0 - a / (a + b))).const_add (a / (a + b))
  rw [hder.deriv]
  field_simp
  ring

/-- In the stationary state the mean capture rate a(1 − pbar) equals rr = ab/(a + b). -/
theorem stationary_capture_rate_eq_passage_rate (a b gam pbar rr : ℝ) (ha : 0 < a) (hb : 0 < b) (egam : gam = a + b)
    (epbar : pbar = a / gam) (err : rr = a * b / gam) :
    a * (1 - pbar) = rr := by
  subst err epbar egam
  field_simp
  ring

/-- In the stationary state the mean emission rate b·pbar equals rr = ab/(a + b). -/
theorem stationary_emission_rate_eq_passage_rate (a b gam pbar rr : ℝ) (ha : 0 < a) (hb : 0 < b) (egam : gam = a + b)
    (epbar : pbar = a / gam) (err : rr = a * b / gam) :
    b * pbar = rr := by
  subst err epbar egam
  ring

/-- The squares of the capture and emission pulse charges, in units of q², add up to 1 − 2·gw. -/
theorem sum_of_squared_pulse_charges (w gw : ℝ) (hw : 0 < w) (egw : gw = w * (1 - w)) :
    w ^ 2 + (1 - w) ^ 2 = 1 - 2 * gw := by
  subst egw
  ring

/-- At occupation probability p0, the mean current in units of q is the stationary value rr plus (1 − w)b − wa times the occupation offset p0 − pbar. -/
theorem mean_current_eq_stationary_plus_offset (a b w p0 gam pbar rr : ℝ) (ha : 0 < a) (hb : 0 < b) (hw : 0 < w) (hp0 : 0 < p0)
    (egam : gam = a + b) (epbar : pbar = a / gam) (err : rr = a * b / gam) :
    w * a * (1 - p0) + (1 - w) * b * p0 = rr + ((1 - w) * b - w * a) * (p0 - pbar) := by
  subst err epbar egam
  field_simp
  ring

/-- The product ((1 − w)b − wa)(wb − (1 − w)a), a factor in the autocovariance term from pairs of different pulses, expands to gw(a² + b²) − (1 − 2·gw)ab. -/
theorem pulse_pair_factor_expanded (a b w gw : ℝ) (ha : 0 < a) (hb : 0 < b) (hw : 0 < w) (egw : gw = w * (1 - w)) :
    ((1 - w) * b - w * a) * (w * b - (1 - w) * a) = gw * (a ^ 2 + b ^ 2) - (1 - 2 * gw) * a * b := by
  subst egw
  ring

/-- In terms of the relaxation rate, the pulse-pair factor ((1 − w)b − wa)(wb − (1 − w)a) equals gw·gam² − ab. -/
theorem pulse_pair_factor_via_relaxation_rate (a b w gam gw : ℝ) (ha : 0 < a) (hb : 0 < b) (hw : 0 < w) (egam : gam = a + b)
    (egw : gw = w * (1 - w)) :
    ((1 - w) * b - w * a) * (w * b - (1 - w) * a) = gw * gam ^ 2 - a * b := by
  subst egw egam
  ring

/-- The single-pulse term 1 − 2·gw and the Lorentzian pulse-pair term 2(gw·gam² − ab)/(gam² + om²) add up to the normalised spectrum fom = 1 − 2(ab + gw·om²)/(gam² + om²). -/
theorem self_and_pair_terms_sum_to_spectrum (a b om w gam gw fom : ℝ) (ha : 0 < a) (hb : 0 < b) (hom : 0 < om) (hw : 0 < w)
    (egam : gam = a + b) (egw : gw = w * (1 - w))
    (efom : fom = 1 - 2 * (a * b + gw * om ^ 2) / (gam ^ 2 + om ^ 2)) :
    1 - 2 * gw + 2 * (gw * gam ^ 2 - a * b) / (gam ^ 2 + om ^ 2) = fom := by
  subst efom egw egam
  field_simp
  ring

/-- At zero frequency the expression for the normalised spectrum equals ff = 1 − 2ab/(a + b)², which does not depend on the charge fraction w. -/
theorem spectrum_at_zero_frequency_eq_fano_factor (a b w gam ff : ℝ) (ha : 0 < a) (hb : 0 < b) (hw : 0 < w) (hne : (a + b) ^ 2 + 0 ^ 2 ≠ 0)
    (egam : gam = a + b) (eff : ff = 1 - 2 * a * b / gam ^ 2) :
    1 - 2 * (a * b + w * (1 - w) * 0 ^ 2) / ((a + b) ^ 2 + 0 ^ 2) = ff := by
  subst eff egam
  ring

/-- The Fano factor of one trap equals 1/2 plus half the square of the rate asymmetry (a − b)/(a + b). -/
theorem fano_factor_via_rate_asymmetry (a b gam ff : ℝ) (ha : 0 < a) (hb : 0 < b) (egam : gam = a + b)
    (eff : ff = 1 - 2 * a * b / gam ^ 2) :
    ff = 1 / 2 + ((a - b) / (a + b)) ^ 2 / 2 := by
  subst eff egam
  field_simp
  ring

/-- The normalised spectrum of one trap minus its Fano factor equals 2·om²/(gam² + om²) times (ab/gam² − gw). -/
theorem spectrum_minus_fano_factor (a b om w gam ff gw fom : ℝ) (ha : 0 < a) (hb : 0 < b) (hom : 0 < om) (hw : 0 < w)
    (egam : gam = a + b) (eff : ff = 1 - 2 * a * b / gam ^ 2) (egw : gw = w * (1 - w))
    (efom : fom = 1 - 2 * (a * b + gw * om ^ 2) / (gam ^ 2 + om ^ 2)) :
    fom - ff = 2 * om ^ 2 / (gam ^ 2 + om ^ 2) * (a * b / gam ^ 2 - gw) := by
  subst efom egw eff egam
  field_simp
  ring

/-- In terms of the stationary occupation probability, the Fano factor of one trap is 1 − 2·pbar·(1 − pbar). -/
theorem fano_factor_via_stationary_occupation (a b gam ff pbar : ℝ) (ha : 0 < a) (hb : 0 < b) (egam : gam = a + b)
    (eff : ff = 1 - 2 * a * b / gam ^ 2) (epbar : pbar = a / gam) :
    ff = 1 - 2 * pbar * (1 - pbar) := by
  subst epbar eff egam
  field_simp
  ring

end OccupationCurrentAndShotNoiseOf
